import Mathlib

/-!
# Ambipolar diffusion and the surface-limited lifetime of a semiconductor slab

Excess electrons and holes in a semiconductor slab share one density Δ(x,t). They drift and diffuse, obey the Einstein relations and carry no net current. Dn and Dp are the electron and hole diffusion coefficients, nn and pp their total densities, Vt = k_BT/q the thermal voltage, and gr = ∂Δ/∂x, taken positive here. The mobilities are Dn/Vt and Dp/Vt. Equal fluxes require the electric field E = (Dp − Dn)·gr/(Dn/Vt·nn + Dp/Vt·pp).

For thickness W, constant ambipolar diffusion coefficient D and recombination velocity S on both faces, the slowest mode has the surface-limited lifetime W/(2S) + W²g(z₀)/(4D), where z₀ tan z₀ = SW/(2D) and 0 < z₀ < π/2. Here g(z) = 1/z² − (cot z)/z = Σ 2/(m²π² − z²), summed over m = 1, 2, …; below, the index m is treated as real. Fast surfaces correspond to z₀ → π/2.
-/

open Real

namespace AmbipolarDiffusionAndTheSurfaceLimited

/-- In the zero-current field E, the electron flux −Dn·gr − (Dn/Vt)·nn·E equals the pure diffusion flux −D·gr, with the ambipolar coefficient D = (nn + pp)·Dn·Dp/(nn·Dn + pp·Dp). -/
theorem electron_flux_eq_ambipolar_diffusion_flux (Dn Dp nn pp Vt gr : ℝ) (hDn : 0 < Dn) (hDp : 0 < Dp) (hnn : 0 < nn) (hpp : 0 < pp)
    (hVt : 0 < Vt) (hgr : 0 < gr) :
    (-Dn) * gr - Dn / Vt * nn * (Dp - Dn) * gr / (Dn / Vt * nn + Dp / Vt * pp) = (-(nn + pp)) * Dn * Dp * gr / (nn * Dn + pp * Dp) := by
  field_simp
  ring

/-- In the zero-current field E, the hole flux −Dp·gr + (Dp/Vt)·pp·E equals the pure diffusion flux −D·gr, with the same coefficient D = (nn + pp)·Dn·Dp/(nn·Dn + pp·Dp). -/
theorem hole_flux_eq_ambipolar_diffusion_flux (Dn Dp nn pp Vt gr : ℝ) (hDn : 0 < Dn) (hDp : 0 < Dp) (hnn : 0 < nn) (hpp : 0 < pp)
    (hVt : 0 < Vt) (hgr : 0 < gr) :
    (-Dp) * gr + Dp / Vt * pp * (Dp - Dn) * gr / (Dn / Vt * nn + Dp / Vt * pp) = (-(nn + pp)) * Dn * Dp * gr / (nn * Dn + pp * Dp) := by
  field_simp
  ring

/-- At the fast-surface value z = π/2, the term 2/(m²π² − z²) of the series for g equals 4/π² times the difference 1/(2m − 1) − 1/(2m + 1), for positive m other than 1/2. -/
theorem lifetime_series_term_at_half_pi_eq_telescoping_difference (m : ℝ) (hm : 0 < m) (hne : m ^ 2 * π ^ 2 - π ^ 2 / 4 ≠ 0) (hne1 : 2 * m - 1 ≠ 0) :
    2 / (m ^ 2 * π ^ 2 - π ^ 2 / 4) = 4 / π ^ 2 * (1 / (2 * m - 1) - 1 / (2 * m + 1)) := by
  grind

end AmbipolarDiffusionAndTheSurfaceLimited
